import Mathlib

/-!
# Bias in the kill probability estimated from clustered, partly recorded wafer residues

Each die on a wafer carries a Poisson number of resist residues, whose rate varies between dies as a gamma distribution with mean u (residues per die) and shape A (small A means strong clustering). Independently, each residue is recorded by inspection with probability c and makes the die fail with probability k, the true kill probability. Other faults act independently of the residues.

The apparent kill probability is kap = 1 − Y₁/Y₀, where Y₁ and Y₀ are the yields of dies with one and with no recorded residue. For this model,

kap = 1 − (1 − k)(A + cu)/(A + cu + k(1 − c)u).

Both theorems take this formula as a hypothesis and are algebraic consequences of it. They assume that u, A, c and k are positive and that the denominators are nonzero.
-/

open Real

namespace BiasInTheKillProbabilityEstimated

/-- Given the formula for gamma-distributed rates, the apparent kill probability minus the true one is kap − k = k(1 − k)(1 − c)u/(A + cu + k(1 − c)u). -/
theorem apparent_kill_probability_bias (u A c k kap : ℝ) (hu : 0 < u) (hA : 0 < A) (hc : 0 < c) (hk : 0 < k)
    (hne : A + c * u + k * (1 - c) * u ≠ 0)
    (ekap : kap = 1 - (1 - k) * (A + c * u) / (A + c * u + k * (1 - c) * u)) :
    kap - k = k * (1 - k) * (1 - c) * u / (A + c * u + k * (1 - c) * u) := by
  subst ekap
  grind

/-- Given the formula for gamma-distributed rates, the true kill probability is recovered from the apparent one as k = kap·(A + cu)/(A + cu + (1 − kap)(1 − c)u). -/
theorem true_kill_probability_from_apparent (u A c k kap : ℝ) (hu : 0 < u) (hA : 0 < A) (hc : 0 < c) (hk : 0 < k)
    (hne : A + c * u + k * (1 - c) * u ≠ 0) (hne1 : A + c * u + (1 - kap) * (1 - c) * u ≠ 0)
    (ekap : kap = 1 - (1 - k) * (A + c * u) / (A + c * u + k * (1 - c) * u)) :
    kap * (A + c * u) / (A + c * u + (1 - kap) * (1 - c) * u) = k := by
  subst ekap
  grind

end BiasInTheKillProbabilityEstimated
